import Mathlib

/-!
# Decay rates and initial conditions for a particle in a stagnation flow

A gas flows toward a plate with normal velocity −ay at height y, where a > 0 is the strain rate. A point particle released at height h feels only Stokes drag, with constant relaxation time τ. Its scaled height Y = y/h obeys Sq·Y″ + Y′ + Y = 0, where Sq = aτ is the Stokes number and primes denote derivatives with respect to the scaled time x = at. A mode exp(−kx) requires Sq·k² + 1 = k. For Sq < 1/4, put q = √(1 − 4Sq); the slow and fast decay rates, in units of a, are kslow = 2/(1 + q) and kfast = 2/(1 − q). At Sq = 1/4 both equal 2. V0 = −Y′(0) is the release speed toward the plate in units of ah; release with the local gas velocity means V0 = 1.
-/

open Real

namespace DecayRatesAndInitialConditionsFor

/-- For q > 0 and Stokes number Sq = (1 − q²)/4, the slow rate kslow = 2/(1 + q) satisfies the characteristic equation Sq·k² + 1 = k. -/
theorem slow_rate_solves_characteristic_equation (q Sq kslow : ℝ) (hq : 0 < q) (eSq : Sq = (1 - q ^ 2) / 4) (ekslow : kslow = 2 / (1 + q)) :
    Sq * kslow ^ 2 + 1 = kslow := by
  subst ekslow eSq
  field_simp
  ring

/-- For q > 0, q ≠ 1 and Stokes number Sq = (1 − q²)/4, the fast rate kfast = 2/(1 − q) satisfies the characteristic equation Sq·k² + 1 = k. -/
theorem fast_rate_solves_characteristic_equation (q Sq kfast : ℝ) (hq : 0 < q) (hne : 1 - q ≠ 0) (eSq : Sq = (1 - q ^ 2) / 4)
    (ekfast : kfast = 2 / (1 - q)) :
    Sq * kfast ^ 2 + 1 = kfast := by
  subst ekfast eSq
  field_simp
  ring

/-- With distinct rates kslow = 2/(1 + q) and kfast = 2/(1 − q), the two-mode expression for the scaled height, exp(−kslow·x)·[1 + (kslow − 1)/(kfast − kslow)·(1 − exp(−(kfast − kslow)·x))], equals 1 at x = 0. -/
theorem two_mode_height_starts_at_one (q : ℝ) (hq : 0 < q) (hne : 2 / (1 - q) - 2 / (1 + q) ≠ 0) (hne1 : 1 - q ≠ 0) :
    exp ((-(2 / (1 + q))) * 0) * (1 + (2 / (1 + q) - 1) / (2 / (1 - q) - 2 / (1 + q)) * (1 - exp ((-(2 / (1 - q) - 2 / (1 + q))) * 0))) = 1 := by
  norm_num

/-- For a release speed V0 > 0, the merged-mode expression for the scaled height at Stokes number 1/4, (1 + (2 − V0)·x)·exp(−2x), has derivative −V0 with respect to x at x = 0. -/
theorem merged_mode_initial_slope_is_minus_release_speed (V0 : ℝ) (hV0 : 0 < V0) :
    deriv (fun x ↦ (1 + (2 - V0) * x) * exp ((-2) * x)) 0 = -V0 := by
  have hder : HasDerivAt (fun x ↦ (1 + (2 - V0) * x) * exp ((-2) * x)) _ 0 :=
    (((hasDerivAt_id' _).const_mul (2 - V0)).const_add 1).fun_mul ((hasDerivAt_id' _).const_mul (-2)).exp
  rw [hder.deriv]
  simp
  ring

end DecayRatesAndInitialConditionsFor
